import Mathlib

/-!
# Perturbative triples in a model of N₂: banana and σ–π orbitals

The perturbative triples energy is considered in a model of N₂ with three doubly occupied orbitals σ, πx, πy, or their three equivalent banana combinations. Each occupied spin orbital has two virtual partners, of energies εu and εv. The symbols are: ss, the weight of σ relative to π; de = επ − εσ, the orbital splitting; dd = 2εu + εv − εσ − 2επ, the energy denominator of banana triples. A triple containing n σ spin orbitals has a source W of squared norm ω·ssⁿ (ω a positive constant) and denominator dd + (n − 1)·de. The matrix γ contracts two copies of W/dd over all indices except one occupied index. F couples triples through off-diagonal occupied Fock elements, with projection into each triple's natural-orbital space. The model expressions are taken as given; the theorems verify algebra and calculus steps.
-/

open Real

namespace PerturbativeTriplesInAModelOf

/-- In units of ω/dd², one third of the difference between γσσ = ss(4ss + 6) and γππ = ss² + 6ss + 3 equals −(1 − ss²). This is the off-diagonal element of γ between banana orbitals of equal spin. -/
theorem banana_gamma_off_diagonal (ss : ℝ) (hss : 0 < ss) :
    (ss * (4 * ss + 6) - (ss ^ 2 + 6 * ss + 3)) / 3 = -(1 - ss ^ 2) := by
  ring

/-- The summed couplings of a mixed-spin banana triple to its four neighbours, −(2de/3)·[(1 − ss)/(2ss + 1) + (1 − ss)/(ss + 2)], which give the eigenvalue of F on the mixed-spin source, equal −2de(1 − ss²)/((2ss + 1)(ss + 2)). -/
theorem mixed_spin_coupling_eigenvalue_closed_form (ss de : ℝ) (hss : 0 < ss) (hde : 0 < de) :
    (-(2 * de / 3)) * ((1 - ss) / (2 * ss + 1) + (1 - ss) / (ss + 2)) = (-2) * de * (1 - ss ^ 2) / ((2 * ss + 1) * (ss + 2)) := by
  field_simp
  ring

/-- The triples energy in the full virtual space, divided by ω, is −[4/(dd − de) + 12ss/dd + 4ss²/(dd + de)]. At fixed dd and ss, its derivative with respect to the splitting de at de = 0 equals −4(1 − ss²)/dd². -/
theorem full_triples_energy_slope_at_zero_splitting (ss dd : ℝ) (hss : 0 < ss) (hdd : 0 < dd) (hne : dd - 0 ≠ 0) (hne1 : dd + 0 ≠ 0) :
    deriv (fun de ↦ -(4 / (dd - de) + 12 * ss / dd + 4 * ss ^ 2 / (dd + de))) 0 = (-4) * (1 - ss ^ 2) / dd ^ 2 := by
  have hder : HasDerivAt (fun de ↦ -(4 / (dd - de) + 12 * ss / dd + 4 * ss ^ 2 / (dd + de))) _ 0 :=
    ((((hasDerivAt_const _ 4).fun_div ((hasDerivAt_id' _).const_sub dd) (by positivity)).add_const (12 * ss / dd)).fun_add ((hasDerivAt_const _ (4 * ss ^ 2)).fun_div ((hasDerivAt_id' _).const_add dd) (by positivity))).fun_neg
  rw [hder.deriv]
  ring

end PerturbativeTriplesInAModelOf
